import Mathlib

/-!
# Tunnelling through a rectangular barrier: decay constant and transmission prefactor

An electron tunnels through a planar rectangular barrier (band edge U_b, thickness t, isotropic mass m_b) between identical electrodes (band edge 0, isotropic mass m). Bands are parabolic; total energy E and transverse wave vector k_t are conserved. The barrier decay constant obeys κ² = 2m_b(U_b − E)/ħ² + k_t², and the longitudinal energy in the electrodes is E_z = E − ħ²k_t²/(2m). For an opaque barrier the transmission is approximately P·exp(−2κt), with P = 16η²/(1 + η²)² and η = mκ/(m_b·k), where k is the longitudinal wave number in the electrodes. These relations are taken as given.

In the theorems, q = k_t², mbs = m_b/ħ², ms = m/ħ², ph = U_b − E_z (the barrier height measured from the longitudinal energy) and e2 = η². All are positive, and log is the natural logarithm.
-/

open Real

namespace TunnellingThroughARectangularBarrierDecay

/-- Written in terms of the longitudinal energy E_z, the squared decay constant 2m_b(U_b − E)/ħ² + k_t² equals 2m_b(U_b − E_z)/ħ² + (1 − m_b/m)k_t². -/
theorem decay_constant_sq_in_terms_of_longitudinal_energy (q mbs ms ph : ℝ) (hq : 0 < q) (hmbs : 0 < mbs) (hms : 0 < ms) (hph : 0 < ph) :
    2 * mbs * (ph - q / (2 * ms)) + q = 2 * mbs * ph + (1 - mbs / ms) * q := by
  ring

/-- The prefactor P = 16η²/(1 + η²)² satisfies η² · d(ln P)/d(η²) = (1 − η²)/(1 + η²). -/
theorem log_derivative_of_transmission_prefactor (e2 : ℝ) (he2 : 0 < e2) :
    e2 * deriv (fun e2 ↦ log (16 * e2 / (1 + e2) ^ 2)) e2 = (1 - e2) / (1 + e2) := by
  have hder : HasDerivAt (fun e2 ↦ log (16 * e2 / (1 + e2) ^ 2)) _ e2 :=
    (((hasDerivAt_id' _).const_mul 16).fun_div (((hasDerivAt_id' _).const_add 1).fun_pow 2) (by positivity)).log (by positivity)
  rw [hder.deriv]
  field_simp
  ring

end TunnellingThroughARectangularBarrierDecay
